import Mathlib

/-!
# Group and phase velocities of free Klein–Gordon plane waves

A complex scalar field φ obeys the free Klein–Gordon equation (∂ₜ²/c² − ∇² + μ²)φ = 0 in flat spacetime, with mass m > 0 and μ = mc/ħ. Plane waves exp[i(k·r − ωt)] have two frequency branches, ω = ±Ω with Ω = c√(k² + μ²). With momentum p = ħk, the energy is E = ħΩ = √(p²c² + m²c⁴). Along the wave vector, the phase velocity is ω/k and the group velocity is dω/dk. The field energy density is |∂ₜφ|²/c² + |∇φ|² + μ²|φ|².

In the theorems, cs is the speed of light c, ms the mass m, ps the momentum magnitude p, En the energy E, k the wave number, q the inverse length μ and Om the angular frequency Ω; x stands for |∂ₜφ| and y for |∇φ|. All are taken positive.
-/

open Real

namespace GroupAndPhaseVelocitiesOfFree

/-- On the positive branch, the group velocity dE/dp equals pc²/E. -/
theorem group_velocity_eq_momentum_mul_c_sq_div_energy (cs ms ps En : ℝ) (hcs : 0 < cs) (hms : 0 < ms) (hps : 0 < ps)
    (eEn : En = √(ps ^ 2 * cs ^ 2 + ms ^ 2 * cs ^ 4)) :
    deriv (fun ps ↦ √(ps ^ 2 * cs ^ 2 + ms ^ 2 * cs ^ 4)) ps = ps * cs ^ 2 / En := by
  subst eEn
  have hder : HasDerivAt (fun ps ↦ √(ps ^ 2 * cs ^ 2 + ms ^ 2 * cs ^ 4)) _ ps :=
    ((((hasDerivAt_id' _).fun_pow 2).mul_const (cs ^ 2)).add_const (ms ^ 2 * cs ^ 4)).sqrt (by positivity)
  rw [hder.deriv]
  ring

/-- On the positive branch ω = Ω, the group velocity dΩ/dk times the phase velocity Ω/k equals c². -/
theorem group_mul_phase_velocity_eq_c_sq_on_positive_branch (k q cs Om : ℝ) (hk : 0 < k) (hq : 0 < q) (hcs : 0 < cs)
    (eOm : Om = cs * √(k ^ 2 + q ^ 2)) :
    deriv (fun k ↦ cs * √(k ^ 2 + q ^ 2)) k * Om / k = cs ^ 2 := by
  subst eOm
  have hder : HasDerivAt (fun k ↦ cs * √(k ^ 2 + q ^ 2)) _ k :=
    ((((hasDerivAt_id' _).fun_pow 2).add_const (q ^ 2)).sqrt (by positivity)).const_mul cs
  rw [hder.deriv]
  field_simp
  ring

/-- On the negative branch ω = −Ω, the group velocity d(−Ω)/dk times the phase velocity −Ω/k also equals c². -/
theorem group_mul_phase_velocity_eq_c_sq_on_negative_branch (k q cs Om : ℝ) (hk : 0 < k) (hq : 0 < q) (hcs : 0 < cs)
    (eOm : Om = cs * √(k ^ 2 + q ^ 2)) :
    deriv (fun k ↦ -(cs * √(k ^ 2 + q ^ 2))) k * (-Om) / k = cs ^ 2 := by
  subst eOm
  have hder : HasDerivAt (fun k ↦ -(cs * √(k ^ 2 + q ^ 2))) _ k :=
    (((((hasDerivAt_id' _).fun_pow 2).add_const (q ^ 2)).sqrt (by positivity)).const_mul cs).fun_neg
  rw [hder.deriv]
  field_simp
  ring

/-- With the rest energy subtracted on the positive branch, the group velocity d(E − mc²)/dp times the phase velocity (E − mc²)/p equals c²(1 − mc²/E). -/
theorem group_mul_phase_velocity_with_rest_energy_subtracted (cs ms ps En : ℝ) (hcs : 0 < cs) (hms : 0 < ms) (hps : 0 < ps)
    (eEn : En = √(ps ^ 2 * cs ^ 2 + ms ^ 2 * cs ^ 4)) :
    deriv (fun ps ↦ √(ps ^ 2 * cs ^ 2 + ms ^ 2 * cs ^ 4) - ms * cs ^ 2) ps * (En - ms * cs ^ 2) / ps = cs ^ 2 * (1 - ms * cs ^ 2 / En) := by
  subst eEn
  have hder : HasDerivAt (fun ps ↦ √(ps ^ 2 * cs ^ 2 + ms ^ 2 * cs ^ 4) - ms * cs ^ 2) _ ps :=
    (((((hasDerivAt_id' _).fun_pow 2).mul_const (cs ^ 2)).add_const (ms ^ 2 * cs ^ 4)).sqrt (by positivity)).sub_const (ms * cs ^ 2)
  rw [hder.deriv]
  field_simp
  ring

/-- The derivative terms of the energy density, multiplied by c and reduced by 2|∂ₜφ||∇φ|, equal c times a square: c(|∂ₜφ|²/c² + |∇φ|²) − 2|∂ₜφ||∇φ| = c(|∂ₜφ|/c − |∇φ|)². -/
theorem energy_density_derivative_terms_complete_square (x y cs : ℝ) (hx : 0 < x) (hy : 0 < y) (hcs : 0 < cs) :
    cs * (x ^ 2 / cs ^ 2 + y ^ 2) - 2 * x * y = cs * (x / cs - y) ^ 2 := by
  field_simp
  ring

end GroupAndPhaseVelocitiesOfFree
